import Mathlib

/-!
# Algebra of the Casimir–Polder factorisation of an energy denominator

Two well-separated, non-overlapping closed-shell molecules A and B attract each other by dispersion. In second-order perturbation theory, each term of the R⁻⁶ interaction has a denominator x + y, where x is an excitation energy (or occupied–virtual orbital gap) of A and y is one of B, both positive. The Casimir–Polder form, an integral over a product of polarisabilities at imaginary frequency iw, rests on the identity

∫₀^∞ xy / ((x² + w²)(y² + w²)) dw = π / (2(x + y)).

Here w is the real frequency variable, and Hartree atomic units are used. The theorems are the two algebraic steps of this identity for y² − x² ≠ 0. The integration between them, which uses ∫₀^∞ dw / (x² + w²) = π/(2x) and likewise for y, is not proved here.
-/

open Real

namespace AlgebraOfTheCasimirPolderFactorisation

/-- For positive excitation energies x and y with y² − x² ≠ 0 and a positive frequency w, the integrand xy / ((x² + w²)(y² + w²)) equals xy / (y² − x²) times the difference 1/(x² + w²) − 1/(y² + w²). -/
theorem casimir_polder_integrand_partial_fractions (x y w : ℝ) (hx : 0 < x) (hy : 0 < y) (hw : 0 < w) (hne : y ^ 2 - x ^ 2 ≠ 0) :
    x * y / (y ^ 2 - x ^ 2) * (1 / (x ^ 2 + w ^ 2) - 1 / (y ^ 2 + w ^ 2)) = x * y / ((x ^ 2 + w ^ 2) * (y ^ 2 + w ^ 2)) := by
  field_simp
  ring

/-- For positive excitation energies x and y with y² − x² ≠ 0, the expression xy / (y² − x²) · (π/2) · (1/x − 1/y) equals π / (2(x + y)). -/
theorem partial_fraction_terms_combine_to_energy_denominator (x y : ℝ) (hx : 0 < x) (hy : 0 < y) (hne : y ^ 2 - x ^ 2 ≠ 0) :
    x * y / (y ^ 2 - x ^ 2) * π / 2 * (1 / x - 1 / y) = π / (2 * (x + y)) := by
  field_simp
  ring

end AlgebraOfTheCasimirPolderFactorisation
